import Mathlib

/-!
# Trap filling: independent point defects and charged dislocation lines

Initially empty traps in a semiconductor capture electrons during a pulse of duration tS. The free-electron density n and thermal speed v are constant, and emission is neglected.

For independent point defects, AS is the trap density and kS = σvn is the capture rate per empty trap, with cross-section σ.

For traps along a dislocation, the N captured electrons per unit length raise a repulsive barrier of aS·N in units of the thermal energy; aS is a length. RS = σ₀vn/b is the capture rate per unit length of the uncharged line, with cross-section σ₀ and trap spacing b. With nondegenerate free electrons in equilibrium and traps far from full, dN/dtS = RS·exp(−aS·N), whose solution N = ln(1 + aS·RS·tS)/aS is taken as given. Its time scale is t₀ = 1/(aS·RS). The quantities tS, kS, AS, aS and RS are positive.
-/

open Real

namespace TrapFillingIndependentPointDefectsAnd

/-- The trapped-electron density AS·(1 − exp(−kS·tS)) grows at a rate equal to kS times the density of traps still empty. -/
theorem exponential_filling_satisfies_point_defect_rate_equation (tS kS AS : ℝ) (htS : 0 < tS) (hkS : 0 < kS) (hAS : 0 < AS) :
    deriv (fun tS ↦ AS * (1 - exp ((-kS) * tS))) tS = kS * (AS - AS * (1 - exp ((-kS) * tS))) := by
  have hder : HasDerivAt (fun tS ↦ AS * (1 - exp ((-kS) * tS))) _ tS :=
    (((hasDerivAt_id' _).const_mul (-kS)).exp.const_sub 1).const_mul AS
  rw [hder.deriv]
  ring

/-- For the logarithmic filling law N = ln(1 + aS·RS·tS)/aS, the number of captured electrons per unit length divided by the capture rate dN/dtS, assumed nonzero, equals (tS + t₀)·ln(1 + tS/t₀), where t₀ = 1/(aS·RS). -/
theorem logarithmic_filling_occupancy_over_capture_rate (aS RS tS : ℝ) (haS : 0 < aS) (hRS : 0 < RS) (htS : 0 < tS)
    (hne : deriv (fun tS ↦ log (1 + aS * RS * tS) / aS) tS ≠ 0) :
    log (1 + aS * RS * tS) / aS / deriv (fun tS ↦ log (1 + aS * RS * tS) / aS) tS = (tS + 1 / (aS * RS)) * log (1 + aS * RS * tS) := by
  have hder : HasDerivAt (fun tS ↦ log (1 + aS * RS * tS) / aS) _ tS :=
    ((((hasDerivAt_id' _).const_mul (aS * RS)).const_add 1).log (by positivity)).div_const aS
  rw [hder.deriv]
  field_simp
  ring

end TrapFillingIndependentPointDefectsAnd
